import Mathlib

/-!
# Threshold shift of a 4H-SiC MOSFET during a triangular gate sweep

The gate voltage of an n-channel 4H-SiC MOSFET follows a periodic triangle wave. Trapped charge shifts the threshold voltage, and this shift relaxes with time constant a towards g times the instantaneous gate voltage. The periodic state has been reached.

The centred shift is the threshold shift minus g times the mid-sweep gate voltage; dup is its value on the up sweep at time t. The time t is counted from the start of the up sweep, p is the duration of the up sweep alone (half the period), and r is the ramp rate of the gate voltage, so r·(t − p/2) is the gate voltage measured from its mid-sweep value. The symbol z is the time since mid-sweep divided by a.
-/

open Real

namespace ThresholdShiftOfAHSic

/-- On the up sweep, a times the time derivative of the centred shift equals g times the gate voltage measured from its mid-sweep value, minus the centred shift. -/
theorem centred_shift_satisfies_relaxation_equation (t p a r g dup : ℝ) (ht : 0 < t) (hp : 0 < p) (ha : 0 < a) (hr : 0 < r) (hg : 0 < g)
    (edup : dup = g * r * (t - p / 2 - a) + g * r * a * exp ((-(t - p / 2)) / a) / cosh (p / (2 * a))) :
    a * deriv (fun t ↦ g * r * (t - p / 2 - a) + g * r * a * exp ((-(t - p / 2)) / a) / cosh (p / (2 * a))) t = g * r * (t - p / 2) - dup := by
  subst edup
  have hder : HasDerivAt (fun t ↦ g * r * (t - p / 2 - a) + g * r * a * exp ((-(t - p / 2)) / a) / cosh (p / (2 * a))) _ t :=
    ((((hasDerivAt_id' _).sub_const (p / 2)).sub_const a).const_mul (g * r)).fun_add (((((hasDerivAt_id' _).sub_const (p / 2)).fun_neg.div_const a).exp.const_mul (g * r * a)).div_const (cosh (p / (2 * a))))
  rw [hder.deriv]
  field_simp
  ring

/-- The formula for the centred shift on the up sweep gives at the start of the sweep the negative of its value at the end. -/
theorem centred_shift_at_start_eq_neg_at_end (p a r g : ℝ) (hp : 0 < p) (ha : 0 < a) (hr : 0 < r) (hg : 0 < g) :
    g * r * (0 - p / 2 - a) + g * r * a * exp ((-(0 - p / 2)) / a) / cosh (p / (2 * a)) = -(g * r * (p - p / 2 - a) + g * r * a * exp ((-(p - p / 2)) / a) / cosh (p / (2 * a))) := by
  simp only [Real.sinh_eq, Real.cosh_eq, Real.tanh_eq_sinh_div_cosh]
  field_simp
  ring

/-- At the time a·z after mid-sweep, the formula for the centred shift on the up sweep equals g·r·a·(z − 1 + exp(−z)/cosh(p/(2a))). -/
theorem centred_shift_in_scaled_time_after_mid_sweep (p a r g z : ℝ) (hp : 0 < p) (ha : 0 < a) (hr : 0 < r) (hg : 0 < g) (hz : 0 < z) :
    g * r * (p / 2 + a * z - p / 2 - a) + g * r * a * exp ((-(p / 2 + a * z - p / 2)) / a) / cosh (p / (2 * a)) = g * r * a * (z - 1 + exp (-z) / cosh (p / (2 * a))) := by
  grind

end ThresholdShiftOfAHSic
